import Mathlib

/-!
# Resistance–capacitance product of parallel metal lines at fixed pitch

Parallel metal lines of width w and thickness th repeat with pitch p, so the gap between neighbours is p − w. The resistivity of a line is taken as rho·(1 + q/w), where rho and the length q do not depend on w. The neighbours are at constant potential, and only the two sidewall capacitances count, each that of a parallel-plate capacitor filled with a dielectric of permittivity perm. The resistance and capacitance per unit length are rline and cline.

In scaled form, u = w/p is the line fraction and s = q/p the scaled resistivity length. The function gfun = (u + s)/(u²(1 − u)) is the dimensionless resistance–capacitance product, and Pq = 2u² − (1 − 3s)u − 2s is the quadratic in the numerator of its logarithmic slope.
-/

open Real

namespace ResistanceCapacitanceProductOfParallelMetal

/-- The product of resistance and capacitance per unit length is 2·perm·rho·(w + q)/(w²(p − w)). The line thickness cancels. -/
theorem rc_product_eq_function_of_width (w p q th rho perm cline rline : ℝ) (hw : 0 < w) (hp : 0 < p) (hq : 0 < q) (hth : 0 < th)
    (hrho : 0 < rho) (hperm : 0 < perm) (hne : p - w ≠ 0) (hne1 : w ^ 2 * (p - w) ≠ 0)
    (ecline : cline = 2 * perm * th / (p - w))
    (erline : rline = rho * (1 + q / w) / (w * th)) :
    rline * cline = 2 * perm * rho * (w + q) / (w ^ 2 * (p - w)) := by
  subst erline ecline
  field_simp

/-- For a line of width u·p and resistivity length s·p, the product of resistance and capacitance per unit length equals 2·perm·rho/p² times the dimensionless function gfun. -/
theorem rc_product_eq_prefactor_mul_scaled_product (p u s th rho perm gfun : ℝ) (hp : 0 < p) (hu : 0 < u) (hs : 0 < s) (hth : 0 < th)
    (hrho : 0 < rho) (hperm : 0 < perm) (hne : u ^ 2 * (1 - u) ≠ 0) (hne1 : p - u * p ≠ 0)
    (egfun : gfun = (u + s) / (u ^ 2 * (1 - u))) :
    rho * (1 + s * p / (u * p)) / (u * p * th) * (2 * perm * th / (p - u * p)) = 2 * perm * rho / p ^ 2 * gfun := by
  subst egfun
  field_simp

/-- The derivative of the dimensionless product with respect to the line fraction u, divided by the product itself, equals Pq/(u(u + s)(1 − u)). -/
theorem relative_slope_of_scaled_product (u s Pq gfun : ℝ) (hu : 0 < u) (hs : 0 < s) (hne : u ^ 2 * (1 - u) ≠ 0) (hne1 : gfun ≠ 0)
    (hne2 : u * (u + s) * (1 - u) ≠ 0) (ePq : Pq = 2 * u ^ 2 - (1 - 3 * s) * u - 2 * s)
    (egfun : gfun = (u + s) / (u ^ 2 * (1 - u))) :
    deriv (fun u ↦ (u + s) / (u ^ 2 * (1 - u))) u / gfun = Pq / (u * (u + s) * (1 - u)) := by
  subst egfun ePq
  have hder : HasDerivAt (fun u ↦ (u + s) / (u ^ 2 * (1 - u))) _ u :=
    ((hasDerivAt_id' _).add_const s).fun_div (((hasDerivAt_id' _).fun_pow 2).fun_mul ((hasDerivAt_id' _).const_sub 1)) hne
  rw [hder.deriv]
  field_simp
  ring

/-- At equal line and space, u = 1/2, the quadratic Pq has the value −s/2. -/
theorem slope_quadratic_at_one_half (s : ℝ) (hs : 0 < s) :
    2 * (1 / 2) ^ 2 - (1 - 3 * s) * (1 / 2) - 2 * s = (-s) / 2 := by
  ring

/-- At the line fraction u = 2/3, the quadratic Pq has the value 2/9 for every positive s. -/
theorem slope_quadratic_at_two_thirds (s : ℝ) (hs : 0 < s) :
    2 * (2 / 3) ^ 2 - (1 - 3 * s) * (2 / 3) - 2 * s = 2 / 9 := by
  ring

/-- The discriminant of the quadratic Pq in u, (1 − 3s)² + 16s, factorises into (1 + s)(1 + 9s). -/
theorem slope_quadratic_discriminant_factorises (s : ℝ) (hs : 0 < s) :
    (1 - 3 * s) ^ 2 + 16 * s = (1 + s) * (1 + 9 * s) := by
  ring

end ResistanceCapacitanceProductOfParallelMetal
